import Mathlib

/-!
# Radial profile of the energy deposited around an ion track

A fast ion passes straight through a laterally uniform layer and releases secondary electrons along its path. They start on the track axis and move radially outward in straight lines, slowing down continuously and depositing their energy where they lose it. Per unit track length, the mean number of secondaries with starting energy between E and E + dE is (Cc/E²) dE, and the range of an electron is proportional to its energy. The symbol r is the distance from the ion's path, Rr is the range of the fastest secondary, and Cc is the coefficient in the spectrum, an energy per length. The profile considered lies outside the core, where r is between the range of the slowest secondary and Rr.
-/

open Real

namespace RadialProfileOfTheEnergyDeposited

/-- If the energy flowing outward through the cylinder of radius r, per unit track length, is Cc (ln(Rr/r) + r/Rr − 1), then its decrease with r, divided by the circumference 2πr, is the deposited energy density Cc (1 − r/Rr)/(2πr²). -/
theorem energy_density_from_outward_energy_flow (r Cc Rr : ℝ) (hr : 0 < r) (hCc : 0 < Cc) (hRr : 0 < Rr) :
    (-deriv (fun r ↦ Cc * (log (Rr / r) + r / Rr - 1)) r) / (2 * π * r) = Cc * (1 - r / Rr) / (2 * π * r ^ 2) := by
  have hder : HasDerivAt (fun r ↦ Cc * (log (Rr / r) + r / Rr - 1)) _ r :=
    (((((hasDerivAt_const _ Rr).fun_div (hasDerivAt_id' _) (by positivity)).log (by positivity)).fun_add ((hasDerivAt_id' _).div_const Rr)).sub_const 1).const_mul Cc
  rw [hder.deriv]
  field_simp
  ring

/-- The radial profile (1 − r/Rr)/r², which is the deposited energy density without its constant factor Cc/(2π), has the logarithmic slope −2 − r/(Rr − r) with respect to r. -/
theorem logarithmic_slope_of_energy_density (r Rr : ℝ) (hr : 0 < r) (hRr : 0 < Rr) (hne : (1 - r / Rr) / r ^ 2 ≠ 0)
    (hne1 : Rr - r ≠ 0) :
    r * deriv (fun r ↦ (1 - r / Rr) / r ^ 2) r / ((1 - r / Rr) / r ^ 2) = (-2) - r / (Rr - r) := by
  have hder : HasDerivAt (fun r ↦ (1 - r / Rr) / r ^ 2) _ r :=
    (((hasDerivAt_id' _).div_const Rr).const_sub 1).fun_div ((hasDerivAt_id' _).fun_pow 2) (by positivity)
  rw [hder.deriv]
  field_simp
  ring

end RadialProfileOfTheEnergyDeposited
